import Mathlib

/-!
# Rate constants around closed loops of surface reactions

An adsorbate takes configurations A₁, A₂, A₃ on equivalent surface sites at fixed temperature T. Rates follow mass action with dimensionless activities.

For ideal mixing of two site states, n0 and n1 are the numbers of sites in each state.

A gas molecule G adsorbs on a vacant site V to form A₁ or A₂, with adsorption rate constants u1 and u2; c12 is the rate constant for A₁ → A₂. The standard chemical potentials of G, V, A₁ and A₂, divided by k_BT, are gG, gV, g1 and g2. Detailed balance fixes each reverse constant through them.

For the triangle of conversions without gas exchange, qij is the rate constant for Aᵢ → Aⱼ, not restricted by detailed balance. The weights w1, w2, w3 are the steady-state fractions of adsorbates in A₁, A₂, A₃, each multiplied by w1 + w2 + w3.
-/

open Real

namespace RateConstantsAroundClosedLoopsOf

/-- The derivative of the ideal Gibbs energy of mixing, divided by k_BT, with respect to n1 at fixed n0 is the logarithm of the fraction of sites in the state counted by n1. -/
theorem deriv_mixing_gibbs_energy_eq_log_site_fraction (n0 n1 : ℝ) (hn0 : 0 < n0) (hn1 : 0 < n1) :
    deriv (fun n1 ↦ n0 * log (n0 / (n0 + n1)) + n1 * log (n1 / (n0 + n1))) n1 = log (n1 / (n0 + n1)) := by
  have hder : HasDerivAt (fun n1 ↦ n0 * log (n0 / (n0 + n1)) + n1 * log (n1 / (n0 + n1))) _ n1 :=
    ((((hasDerivAt_const _ n0).fun_div ((hasDerivAt_id' _).const_add n0) (by positivity)).log (by positivity)).const_mul n0).fun_add ((hasDerivAt_id' _).fun_mul (((hasDerivAt_id' _).fun_div ((hasDerivAt_id' _).const_add n0) (by positivity)).log (by positivity)))
  rw [hder.deriv]
  field_simp
  ring

/-- With the reverse constants fixed by the standard chemical potentials, the product of the rate constants for adsorption into A₁, conversion to A₂ and desorption equals the product for the same loop run backward. -/
theorem adsorption_conversion_desorption_loop_condition (u1 u2 c12 gG gV g1 g2 : ℝ) (hu1 : 0 < u1) (hu2 : 0 < u2) (hc12 : 0 < c12) (hgG : 0 < gG)
    (hgV : 0 < gV) (hg1 : 0 < g1) (hg2 : 0 < g2) :
    u1 * c12 * (u2 * exp (g2 - gG - gV)) = u1 * exp (g1 - gG - gV) * (c12 * exp (g2 - g1)) * u2 := by
  simp only [Real.exp_add, Real.exp_sub, Real.exp_neg]
  field_simp

/-- The net flux from A₁ to A₂, computed with the weights w1 and w2, equals the product of the rate constants around 1 → 2 → 3 → 1 minus the product around the opposite direction. -/
theorem weighted_net_flux_one_to_two (q12 q21 q23 q32 q31 q13 w1 w2 : ℝ) (hq12 : 0 < q12) (hq21 : 0 < q21) (hq23 : 0 < q23)
    (hq32 : 0 < q32) (hq31 : 0 < q31) (hq13 : 0 < q13)
    (ew1 : w1 = q21 * q31 + q32 * q21 + q23 * q31)
    (ew2 : w2 = q32 * q12 + q13 * q32 + q31 * q12) :
    q12 * w1 - q21 * w2 = q12 * q23 * q31 - q21 * q32 * q13 := by
  subst ew2 ew1
  ring

/-- The net flux from A₂ to A₃, computed with the weights w2 and w3, equals the product of the rate constants around 1 → 2 → 3 → 1 minus the product around the opposite direction. -/
theorem weighted_net_flux_two_to_three (q12 q21 q23 q32 q31 q13 w2 w3 : ℝ) (hq12 : 0 < q12) (hq21 : 0 < q21) (hq23 : 0 < q23)
    (hq32 : 0 < q32) (hq31 : 0 < q31) (hq13 : 0 < q13)
    (ew2 : w2 = q32 * q12 + q13 * q32 + q31 * q12)
    (ew3 : w3 = q13 * q23 + q21 * q13 + q12 * q23) :
    q23 * w2 - q32 * w3 = q12 * q23 * q31 - q21 * q32 * q13 := by
  subst ew3 ew2
  ring

/-- The net flux from A₃ to A₁, computed with the weights w3 and w1, equals the product of the rate constants around 1 → 2 → 3 → 1 minus the product around the opposite direction. -/
theorem weighted_net_flux_three_to_one (q12 q21 q23 q32 q31 q13 w1 w3 : ℝ) (hq12 : 0 < q12) (hq21 : 0 < q21) (hq23 : 0 < q23)
    (hq32 : 0 < q32) (hq31 : 0 < q31) (hq13 : 0 < q13)
    (ew1 : w1 = q21 * q31 + q32 * q21 + q23 * q31)
    (ew3 : w3 = q13 * q23 + q21 * q13 + q12 * q23) :
    q31 * w3 - q13 * w1 = q12 * q23 * q31 - q21 * q32 * q13 := by
  subst ew3 ew1
  ring

end RateConstantsAroundClosedLoopsOf
